import Mathlib

/-!
# Film thickness on a rotating substrate with an off-axis evaporation source

A small source with cosine emission sits at distance R from the rotation axis, a height h below a parallel substrate. With straight flight, complete sticking, uniform film density and a constant rate over whole turns, the film thickness at distance r from the axis is proportional to a/(a² − 4r²R²)^(3/2), where a = h² + r² + R². In the theorems, q = R², g = h² and x = r/h.

The exchange area of two coaxial discs, of radius R in the source plane and r in the substrate plane, is the integral of cos θ₁ cos θ₂/(πd²) over both. Its r⁴ term has the coefficient −πg·q/(g + q)³. The rims of the discs lie on a common sphere. With the sphere's radius as the unit of length, w is the angle at its centre between the ends of a chord, and √(2 − 2 cos w) is the chord's length.
-/

open Real

namespace FilmThicknessOnARotatingSubstrate

/-- In a sphere of radius 1, the cosine of the angle between a chord and the sphere's normal at its end, (1 − cos w)/√(2 − 2 cos w), is half the chord's length. -/
theorem cos_chord_normal_angle_eq_half_chord_length (w : ℝ) (hw : 0 < w) (hne : √(2 - 2 * cos w) ≠ 0) :
    (1 - cos w) / √(2 - 2 * cos w) = √(2 - 2 * cos w) / 2 := by
  grind

/-- The factor q/(g + q)³ from the r⁴ term of the exchange area has the derivative (g − 2q)/(g + q)⁴ with respect to the squared source radius q, at fixed height. -/
theorem deriv_exchange_area_r4_factor_wrt_source_radius_sq (q g : ℝ) (hq : 0 < q) (hg : 0 < g) :
    deriv (fun q ↦ q / (g + q) ^ 3) q = (g - 2 * q) / (g + q) ^ 4 := by
  have hder : HasDerivAt (fun q ↦ q / (g + q) ^ 3) _ q :=
    (hasDerivAt_id' _).fun_div (((hasDerivAt_id' _).const_add g).fun_pow 3) (by positivity)
  rw [hder.deriv]
  field_simp
  ring

/-- For a source at R = h/√2, the formula for the thickness relative to the centre reduces to (9/4)(3/2 + x²)/(9/4 + x² + x⁴)^(3/2). -/
theorem relative_thickness_for_source_radius_h_div_sqrt_two (x : ℝ) (hx : 0 < x)
    (hne : (√((1 + x ^ 2 + (1 / √2) ^ 2) ^ 2 - 4 * x ^ 2 * (1 / √2) ^ 2)) ^ 3 ≠ 0) :
    (1 + (1 / √2) ^ 2) ^ 2 * ((1 + x ^ 2 + (1 / √2) ^ 2) / (√((1 + x ^ 2 + (1 / √2) ^ 2) ^ 2 - 4 * x ^ 2 * (1 / √2) ^ 2)) ^ 3) = 9 / 4 * (3 / 2 + x ^ 2) / (√(9 / 4 + x ^ 2 + (x ^ 2) ^ 2)) ^ 3 := by
  simp
  ring

end FilmThicknessOnARotatingSubstrate
